import Mathlib

/-!
# HF exposure in a purged wafer carrier

Etched wafers release a total of M HF molecules into a well-mixed carrier of free volume V, initially free of HF. A constant clean purge flow Q and irreversible wall uptake with constant conductance K remove HF, so the number density c obeys V·dc/dt + (Q + K)·c = r, where r is the release rate and t is time. In the theorems, g is the removal rate constant (Q + K)/V, lam is the rate constant of first-order release, r = M·lam·exp(−lam·t), and cc is the number density at time t. The exposure, the integral of c over all time, is X = M/(Q + K). The symbol x is the ratio K/Q of wall conductance to purge flow, so the dimensionless exposure XQ/M equals 1/(1 + x).
-/

open Real

namespace HfExposureInAPurgedWafer

/-- For first-order release with lam ≠ g, the number density c(t) = M·lam/(V·(g − lam))·(exp(−lam·t) − exp(−g·t)) satisfies the HF balance V·dc/dt + V·g·c = M·lam·exp(−lam·t) at every t > 0. -/
theorem first_order_release_concentration_satisfies_balance (M V g lam t cc : ℝ) (hM : 0 < M) (hV : 0 < V) (hg : 0 < g) (hlam : 0 < lam) (ht : 0 < t)
    (hne : V * (g - lam) ≠ 0)
    (ecc : cc = M * lam / (V * (g - lam)) * (exp ((-lam) * t) - exp ((-g) * t))) :
    V * deriv (fun t ↦ M * lam / (V * (g - lam)) * (exp ((-lam) * t) - exp ((-g) * t))) t + V * g * cc = M * lam * exp ((-lam) * t) := by
  subst ecc
  have hder : HasDerivAt (fun t ↦ M * lam / (V * (g - lam)) * (exp ((-lam) * t) - exp ((-g) * t))) _ t :=
    (((hasDerivAt_id' _).const_mul (-lam)).exp.fun_sub ((hasDerivAt_id' _).const_mul (-g)).exp).const_mul (M * lam / (V * (g - lam)))
  rw [hder.deriv]
  grind

/-- For x = K/Q > 0, the dimensionless exposure 1/(1 + x) equals the purge-dominated form 1 − x plus the remainder x²/(1 + x). -/
theorem purge_dominated_expansion_with_exact_remainder (x : ℝ) (hx : 0 < x) :
    1 / (1 + x) = 1 - x + x ^ 2 / (1 + x) := by
  field_simp
  ring

/-- For x = K/Q > 0, the dimensionless exposure 1/(1 + x) equals the wall-dominated form 1/x − 1/x² plus the remainder 1/(x²·(1 + x)). -/
theorem wall_dominated_expansion_with_exact_remainder (x : ℝ) (hx : 0 < x) :
    1 / (1 + x) = 1 / x - 1 / x ^ 2 + 1 / (x ^ 2 * (1 + x)) := by
  field_simp
  ring

end HfExposureInAPurgedWafer
